import Mathlib

/-!
# Pyridine-catalysed silica growth from SiCl₄: rate, coverage and optimum temperature

SiCl₄ reacts with surface hydroxyls that carry a pyridine molecule. Pyridine adsorbs on equivalent, independent hydroxyls, at most one molecule on each, and its coverage stays at equilibrium with the gas. The variable b is 1/(RT), with R the gas constant and T the temperature. An occupied hydroxyl reacts with the rate constant A·exp(−g·b), where g is the molar activation energy and A contains the fixed SiCl₄ pressure. The molar heat released on pyridine adsorption is g + d, so d > 0 is its excess over the activation energy. The adsorption constant times the pyridine pressure is w·exp((g + d)·b); w is thus the pressure times the temperature-independent prefactor of that constant. The fraction of remaining hydroxyls that carry pyridine is th. The rate per remaining hydroxyl is the rate constant times th, and it is stationary in b at b = ln(d/(g·w))/(g + d).
-/

open Real

namespace PyridineCatalysedSilicaGrowthFromSicl

/-- The derivative of the logarithm of the rate per remaining hydroxyl with respect to 1/(RT) is minus the activation energy plus the heat of adsorption times the pyridine-free fraction. -/
theorem deriv_log_rate_wrt_inverse_temperature (b g d w A th : ℝ) (hb : 0 < b) (hg : 0 < g) (hd : 0 < d) (hw : 0 < w) (hA : 0 < A)
    (eth : th = w * exp ((g + d) * b) / (1 + w * exp ((g + d) * b))) :
    deriv (fun b ↦ log (A * exp ((-g) * b) * (w * exp ((g + d) * b) / (1 + w * exp ((g + d) * b))))) b = (-g) + (g + d) * (1 - th) := by
  subst eth
  have hder : HasDerivAt (fun b ↦ log (A * exp ((-g) * b) * (w * exp ((g + d) * b) / (1 + w * exp ((g + d) * b))))) _ b :=
    ((((hasDerivAt_id' _).const_mul (-g)).exp.const_mul A).fun_mul ((((hasDerivAt_id' _).const_mul (g + d)).exp.const_mul w).fun_div ((((hasDerivAt_id' _).const_mul (g + d)).exp.const_mul w).const_add 1) (by positivity))).log (by positivity)
  rw [hder.deriv]
  field_simp

/-- The derivative of the pyridine coverage with respect to 1/(RT) is the heat of adsorption times the covered fraction times the pyridine-free fraction. -/
theorem deriv_coverage_wrt_inverse_temperature (b g d w th : ℝ) (hb : 0 < b) (hg : 0 < g) (hd : 0 < d) (hw : 0 < w)
    (eth : th = w * exp ((g + d) * b) / (1 + w * exp ((g + d) * b))) :
    deriv (fun b ↦ w * exp ((g + d) * b) / (1 + w * exp ((g + d) * b))) b = (g + d) * th * (1 - th) := by
  subst eth
  have hder : HasDerivAt (fun b ↦ w * exp ((g + d) * b) / (1 + w * exp ((g + d) * b))) _ b :=
    (((hasDerivAt_id' _).const_mul (g + d)).exp.const_mul w).fun_div ((((hasDerivAt_id' _).const_mul (g + d)).exp.const_mul w).const_add 1) (by positivity)
  rw [hder.deriv]
  field_simp

/-- The derivative of the stationary point's 1/(RT) with respect to the logarithm of w, and so of the pyridine pressure at a fixed adsorption prefactor, is minus one over the heat of adsorption. -/
theorem optimum_inverse_temperature_shift_with_log_pressure (g d w : ℝ) (hg : 0 < g) (hd : 0 < d) (hw : 0 < w) :
    w * deriv (fun w ↦ log (d / (g * w)) / (g + d)) w = (-1) / (g + d) := by
  have hder : HasDerivAt (fun w ↦ log (d / (g * w)) / (g + d)) _ w :=
    (((hasDerivAt_const _ d).fun_div ((hasDerivAt_id' _).const_mul g) (by positivity)).log (by positivity)).div_const (g + d)
  rw [hder.deriv]
  field_simp
  ring

end PyridineCatalysedSilicaGrowthFromSicl
